import Mathlib

/-!
# Power in the unselected cells of a crosspoint array under v/3 and v/2 biasing

A crosspoint memory array has n rows and n columns, with a cell at every crossing. The selected row is at potential v and the selected column at 0, so the selected cell carries the voltage v. All other cells are ohmic with the same conductance G, and power means the total dissipated in these unselected cells.

The v/3 scheme holds the unselected rows at v/3 and the unselected columns at 2v/3; its power divided by Gv² is p3. The v/2 scheme holds all unselected lines at v/2; its power divided by Gv² is p2. More generally, x is the potential of the unselected rows when the unselected columns are at v − x. The least power over all line biasings, divided by Gv², is (n − 1)²/(2n − 1).
-/

open Real

namespace PowerInTheUnselectedCellsOf

/-- The power of the v/3 scheme minus that of the v/2 scheme, in units of Gv², is (n − 1)/9 times (n − 7/2). -/
theorem power_difference_of_third_and_half_schemes (n p2 p3 : ℝ) (hn : 0 < n) (ep2 : p2 = (n - 1) / 2) (ep3 : p3 = (n ^ 2 - 1) / 9) :
    p3 - p2 = (n - 1) / 9 * (n - 7 / 2) := by
  subst ep3 ep2
  ring

/-- The ratio of the power of the v/3 scheme to that of the v/2 scheme is 2(n + 1)/9. -/
theorem power_ratio_of_third_to_half_scheme (n p2 p3 : ℝ) (hn : 0 < n) (hne : p2 ≠ 0) (ep2 : p2 = (n - 1) / 2)
    (ep3 : p3 = (n ^ 2 - 1) / 9) :
    p3 / p2 = 2 * (n + 1) / 9 := by
  subst ep3 ep2
  grind

/-- The power divided by G, with the unselected rows at x and the unselected columns at v − x, equals a term independent of x plus a multiple of the squared deviation of x from (n − 1)v/(2n − 1). -/
theorem biasing_power_completed_square (n x v : ℝ) (hn : 0 < n) (hx : 0 < x) (hv : 0 < v) (hne : 2 * n - 1 ≠ 0) :
    2 * (n - 1) * x ^ 2 + (n - 1) ^ 2 * (v - 2 * x) ^ 2 = (n - 1) ^ 2 * v ^ 2 / (2 * n - 1) + 2 * (n - 1) * (2 * n - 1) * (x - (n - 1) * v / (2 * n - 1)) ^ 2 := by
  field_simp
  ring

/-- At x = v/3, the completed-square form of the power, in units of Gv², equals the power p3 of the v/3 scheme. -/
theorem completed_square_at_third_eq_third_scheme_power (n p3 : ℝ) (hn : 0 < n) (hne : 2 * n - 1 ≠ 0) (ep3 : p3 = (n ^ 2 - 1) / 9) :
    (n - 1) ^ 2 / (2 * n - 1) + 2 * (n - 1) * (2 * n - 1) * ((n - 1) / (2 * n - 1) - 1 / 3) ^ 2 = p3 := by
  subst ep3
  grind

/-- The power of the v/2 scheme minus the least power (n − 1)²/(2n − 1), both in units of Gv², is (n − 1)/(2(2n − 1)). -/
theorem half_scheme_power_excess_over_least_power (n p2 : ℝ) (hn : 0 < n) (hne : 2 * n - 1 ≠ 0) (hne1 : 2 * (2 * n - 1) ≠ 0)
    (ep2 : p2 = (n - 1) / 2) :
    p2 - (n - 1) ^ 2 / (2 * n - 1) = (n - 1) / (2 * (2 * n - 1)) := by
  subst ep2
  grind

end PowerInTheUnselectedCellsOf
